import Mathlib

/-!
# Centrifugal barrier and capture threshold in ion–molecule collisions

A point ion and a structureless, isotropically polarisable molecule move classically at separation r in the potential −Cs/r⁴, with Cs > 0. With angular momentum L and reduced mass μ, the effective radial potential is Bs/r² − Cs/r⁴, where Bs = L²/(2μ). Capture requires an energy above its barrier, of height Bs²/(4·Cs).

The symbol b is the inverse temperature 1/(kT), with k Boltzmann's constant. The dividing surface that minimises the transition-state rate coefficient is a sphere of radius R, with R² = √(2·b·Cs), on which the potential is −kT/2. For a trajectory crossing this sphere, z is the tangential kinetic energy in units of kT, so Bs = z·R²/b. If x is the radial kinetic energy there in the same units, the total energy is kT·(x + z − 1/2).
-/

open Real

namespace CentrifugalBarrierAndCaptureThresholdIn

/-- For positive Bs and Cs, the terms Bs/r² and Cs/r⁴ have equal derivatives with respect to r at r = √(2·Cs/Bs), so their difference, the effective potential, is stationary there. -/
theorem effective_potential_stationary_at_barrier_radius (Cs Bs : ℝ) (hCs : 0 < Cs) (hBs : 0 < Bs) :
    deriv (fun r ↦ Bs / r ^ 2) (√(2 * Cs / Bs)) = deriv (fun r ↦ Cs / r ^ 4) (√(2 * Cs / Bs)) := by
  have hder1 : HasDerivAt (fun r ↦ Bs / r ^ 2) _ (√(2 * Cs / Bs)) :=
    (hasDerivAt_const _ Bs).fun_div ((hasDerivAt_id' _).fun_pow 2) (by positivity)
  have hder2 : HasDerivAt (fun r ↦ Cs / r ^ 4) _ (√(2 * Cs / Bs)) :=
    (hasDerivAt_const _ Cs).fun_div ((hasDerivAt_id' _).fun_pow 4) (by positivity)
  rw [hder1.deriv, hder2.deriv]
  grind

/-- For positive b and Cs, substituting Bs = z·√(2·b·Cs)/b into the barrier height Bs²/(4·Cs) gives z²/(2b), that is, kT·z²/2. -/
theorem barrier_height_in_terms_of_tangential_energy (b Cs z : ℝ) (hb : 0 < b) (hCs : 0 < Cs) :
    (z * √(2 * b * Cs) / b) ^ 2 / (4 * Cs) = z ^ 2 / (2 * b) := by
  field_simp
  rw [Real.sq_sqrt (by positivity)]
  ring

/-- In units of kT, the barrier height z²/2 minus the sum z − 1/2 of the tangential kinetic and potential energies on the sphere equals (z − 1)²/2. -/
theorem radial_energy_threshold_as_square (z : ℝ) :
    z ^ 2 / 2 - z + 1 / 2 = (z - 1) ^ 2 / 2 := by
  ring

end CentrifugalBarrierAndCaptureThresholdIn
